import Mathlib

/-!
# Magnetic heat capacity and exchange sums of a triangular-lattice Heisenberg magnet

Spins 1/2 on a triangular lattice interact through H = Σ Jᵢⱼ Sᵢ·Sⱼ, with each bond counted once. Every site has two neighbours along a chain, with coupling jx = J, and four on adjacent chains, with coupling jy = J′. Both couplings are positive. Energies are divided by k_B, and tt is the temperature T.

The sums of the couplings and of their squares over a site's neighbours are K₁ = 2J + 4J′ and K₂ = 2J² + 4J′²; kk stands for K₂. The premise is the high-temperature expansion (J, J′ ≪ T) cut off at second order, which gives the entropy per site, in units of k_B, as s = ln 2 − 3K₂/(64T²). The magnetic molar heat capacity divided by the gas constant is T ds/dT. In the theorems, log is the natural logarithm.
-/

open Real

namespace MagneticHeatCapacityAndExchangeSums

/-- For positive T and K₂, the entropy per site s = ln 2 − 3K₂/(64T²) gives T ds/dT = 3K₂/(32T²), the magnetic molar heat capacity in units of the gas constant. -/
theorem heat_capacity_from_second_order_entropy (tt kk : ℝ) (htt : 0 < tt) (hkk : 0 < kk) :
    tt * deriv (fun tt ↦ log 2 - 3 * kk / (64 * tt ^ 2)) tt = 3 * kk / (32 * tt ^ 2) := by
  have hder : HasDerivAt (fun tt ↦ log 2 - 3 * kk / (64 * tt ^ 2)) _ tt :=
    ((hasDerivAt_const _ (3 * kk)).fun_div (((hasDerivAt_id' _).fun_pow 2).const_mul 64) (by positivity)).const_sub (log 2)
  rw [hder.deriv]
  field_simp
  ring

/-- For positive chain and interchain couplings J and J′, the sums K₁ = 2J + 4J′ and K₂ = 2J² + 4J′² satisfy K₂ − K₁²/6 = 4(J − J′)²/3. -/
theorem exchange_sums_give_squared_coupling_difference (jx jy : ℝ) (hjx : 0 < jx) (hjy : 0 < jy) :
    2 * jx ^ 2 + 4 * jy ^ 2 - (2 * jx + 4 * jy) ^ 2 / 6 = 4 * (jx - jy) ^ 2 / 3 := by
  ring

end MagneticHeatCapacityAndExchangeSums
